import Mathlib

/-!
# Germanium recoils from neutron collisions: burst loss and energy transfer

Neutrons strike germanium nuclei in a convex SiGe volume vb with surface area sa. Recoils start uniformly and isotropically and travel straight, depositing the constant energy lt per unit length. A recoil of kinetic energy tt thus has range tt/lt. A burst requires a deposited energy of at least ec in the volume. To leading order in the track length, the mean fraction of recoil energy that escapes is (tt/lt)·sa/(8·vb), and the fraction of bursts lost by escape is ec·sa/(4·vb·lt).

The collisions are elastic and nonrelativistic. A neutron of mass m1 and speed v1 hits a nucleus of mass m2 at rest. The largest recoil speed is 2·m1·v1/(m1 + m2).
-/

open Real

namespace GermaniumRecoilsFromNeutronCollisionsBurst

/-- The leading-order mean escaping energy fraction at recoil energy tt, multiplied by 2·ec/tt, equals the leading-order fraction of bursts lost. -/
theorem lost_burst_fraction_from_escaping_energy_fraction (sa vb tt ec lt : ℝ) (hsa : 0 < sa) (hvb : 0 < vb) (htt : 0 < tt) (hec : 0 < ec)
    (hlt : 0 < lt) :
    2 * ec / tt * (tt / lt * sa / (8 * vb)) = ec * sa / (4 * vb * lt) := by
  field_simp
  ring

/-- The kinetic energy of a nucleus with the largest recoil speed, divided by the initial kinetic energy of the neutron, is 4·m1·m2/(m1 + m2)². -/
theorem max_recoil_energy_fraction (m1 m2 v1 : ℝ) (hm1 : 0 < m1) (hm2 : 0 < m2) (hv1 : 0 < v1) :
    m2 / 2 * (2 * m1 * v1 / (m1 + m2)) ^ 2 / (m1 * v1 ^ 2 / 2) = 4 * m1 * m2 / (m1 + m2) ^ 2 := by
  field_simp
  ring

/-- The square of the mass difference divided by the total mass, and the largest fraction of the neutron's energy that the nucleus can receive, add up to one. -/
theorem mass_ratio_sq_add_max_recoil_energy_fraction (m1 m2 : ℝ) (hm1 : 0 < m1) (hm2 : 0 < m2) :
    ((m1 - m2) / (m1 + m2)) ^ 2 + 4 * m1 * m2 / (m1 + m2) ^ 2 = 1 := by
  field_simp
  ring

end GermaniumRecoilsFromNeutronCollisionsBurst
